import Mathlib

/-!
# Oxidant binding and CO-releasing conversion at a silicon carbide interface

An interface between silicon carbide and its oxide carries Ns alike, independent sites per unit area, each holding at most one oxidant. C is the number concentration of O₂ in the oxide directly at the interface. A free site binds an oxidant at the rate k1*C. An occupied site releases it with rate constant m or completes a CO-releasing conversion with rate constant q, which frees the site again. CO does not react back, and the rate constants do not depend on C.

S = k1*C + m + q is the sum of the three rates. th = k1*C/S is the steady occupied fraction, and tht = th*(1 − exp(−S*t)) is the occupied fraction at time t after a start with all sites free, at constant C. rate = Ns*q*th is the steady number of conversions per unit area and time.
-/

open Real

namespace OxidantBindingAndCoReleasingConversion

/-- At constant oxidant concentration, the time derivative of the occupied fraction tht equals binding to free sites minus release and conversion at occupied sites. -/
theorem occupied_fraction_satisfies_rate_equation (k1 C m q t S th tht : ℝ) (hk1 : 0 < k1) (hC : 0 < C) (hm : 0 < m) (hq : 0 < q)
    (ht : 0 < t) (eS : S = k1 * C + m + q) (eth : th = k1 * C / S)
    (etht : tht = th * (1 - exp ((-S) * t))) :
    deriv (fun t ↦ k1 * C / (k1 * C + m + q) * (1 - exp ((-(k1 * C + m + q)) * t))) t = k1 * C * (1 - tht) - (m + q) * tht := by
  subst etht eth eS
  have hder : HasDerivAt (fun t ↦ k1 * C / (k1 * C + m + q) * (1 - exp ((-(k1 * C + m + q)) * t))) _ t :=
    (((hasDerivAt_id' _).const_mul (-(k1 * C + m + q))).exp.const_sub 1).const_mul (k1 * C / (k1 * C + m + q))
  rw [hder.deriv]
  field_simp
  ring

/-- At the steady occupied fraction, binding exceeds release, per unit area and time, by exactly the conversion rate. -/
theorem steady_binding_minus_release_eq_conversion_rate (k1 C m q Ns S th rate : ℝ) (hk1 : 0 < k1) (hC : 0 < C) (hm : 0 < m) (hq : 0 < q)
    (hNs : 0 < Ns) (eS : S = k1 * C + m + q) (eth : th = k1 * C / S)
    (erate : rate = Ns * q * th) :
    Ns * (k1 * C * (1 - th) - m * th) = rate := by
  subst erate eth eS
  field_simp
  ring

/-- The local order of the steady conversion rate in the oxidant concentration C, d ln(rate)/d ln C at fixed rate constants, equals the steady fraction of free sites. -/
theorem local_order_in_oxidant_eq_free_site_fraction (k1 C m q Ns S th : ℝ) (hk1 : 0 < k1) (hC : 0 < C) (hm : 0 < m) (hq : 0 < q)
    (hNs : 0 < Ns) (eS : S = k1 * C + m + q) (eth : th = k1 * C / S) :
    C * deriv (fun C ↦ log (Ns * q * (k1 * C / (k1 * C + m + q)))) C = 1 - th := by
  subst eth eS
  have hder : HasDerivAt (fun C ↦ log (Ns * q * (k1 * C / (k1 * C + m + q)))) _ C :=
    ((((hasDerivAt_id' _).const_mul k1).fun_div ((((hasDerivAt_id' _).const_mul k1).add_const m).add_const q) (by positivity)).const_mul (Ns * q)).log (by positivity)
  rw [hder.deriv]
  field_simp

/-- The logarithmic sensitivity of the steady conversion rate to the conversion rate constant, ∂ ln(rate)/∂ ln q at fixed C, k1, m and Ns, equals (k1*C + m)/S. -/
theorem sensitivity_of_steady_rate_to_conversion_constant (k1 C m q Ns S : ℝ) (hk1 : 0 < k1) (hC : 0 < C) (hm : 0 < m) (hq : 0 < q) (hNs : 0 < Ns)
    (eS : S = k1 * C + m + q) :
    q * deriv (fun q ↦ log (Ns * q * (k1 * C / (k1 * C + m + q)))) q = (k1 * C + m) / S := by
  subst eS
  have hder : HasDerivAt (fun q ↦ log (Ns * q * (k1 * C / (k1 * C + m + q)))) _ q :=
    (((hasDerivAt_id' _).const_mul Ns).fun_mul ((hasDerivAt_const _ (k1 * C)).fun_div ((hasDerivAt_id' _).const_add (k1 * C + m)) (by positivity))).log (by positivity)
  rw [hder.deriv]
  field_simp
  ring

end OxidantBindingAndCoReleasingConversion
